import Mathlib

/-!
# Erosion of a step corner under vertical ion bombardment

Ions arrive vertically with uniform flux on a step with a flat top and a vertical wall. Removal depends on the local tilt alone; redeposited atoms and reflected ions are left out. The depth d lost below the original top depends on y, the distance inward from the original wall, and on tau, the depth lost by the flat top, which serves as the measure of time. A facet has slope p = −∂d/∂y = tan θ, with θ its tilt from the horizontal. Its vertical recession rate divided by that of the flat top is h(p), so ∂d/∂tau = h(−∂d/∂y). Two rate laws occur: the quadratic law h(p) = 1 + 2p − p², and h(p) = (1 + (a + 2)p²)/(1 + p²)², which follows from the sputter yield Y(θ)/Y(0) = 1 + a sin²θ − (1 + a) sin⁴θ with the dimensionless parameter a.
-/

open Real

namespace ErosionOfAStepCornerUnder

/-- The depth profile d = tau + (2 tau − y)²/(4 tau) satisfies the erosion equation ∂d/∂tau = h(−∂d/∂y) for the quadratic rate law h(p) = 1 + 2p − p², at every positive y and tau. -/
theorem quadratic_law_profile_satisfies_erosion_equation (y tau : ℝ) (hy : 0 < y) (htau : 0 < tau) :
    deriv (fun tau ↦ tau + (2 * tau - y) ^ 2 / (4 * tau)) tau = 1 + 2 * (-deriv (fun y ↦ tau + (2 * tau - y) ^ 2 / (4 * tau)) y) - (-deriv (fun y ↦ tau + (2 * tau - y) ^ 2 / (4 * tau)) y) ^ 2 := by
  have hder1 : HasDerivAt (fun tau ↦ tau + (2 * tau - y) ^ 2 / (4 * tau)) _ tau :=
    (hasDerivAt_id' _).fun_add (((((hasDerivAt_id' _).const_mul 2).sub_const y).fun_pow 2).fun_div ((hasDerivAt_id' _).const_mul 4) (by positivity))
  have hder2 : HasDerivAt (fun y ↦ tau + (2 * tau - y) ^ 2 / (4 * tau)) _ y :=
    ((((hasDerivAt_id' _).const_sub (2 * tau)).fun_pow 2).div_const (4 * tau)).const_add tau
  rw [hder1.deriv, hder2.deriv]
  field_simp
  ring

/-- For the rate law with parameter a, the chord from the flat surface to the facet of slope p has the slope (h(p) − 1)/p = p(a − p²)/(1 + p²)². -/
theorem chord_slope_of_sputter_rate_law (p a : ℝ) (hp : 0 < p) (ha : 0 < a) :
    ((1 + (a + 2) * p ^ 2) / (1 + p ^ 2) ^ 2 - 1) / p = p * (a - p ^ 2) / (1 + p ^ 2) ^ 2 := by
  field_simp
  ring

end ErosionOfAStepCornerUnder
